import Mathlib

/-!
# Sensitivity of the field in a two-layer coaxial gate stack to the permittivities

A static coaxial gate stack consists of two linear, isotropic dielectric layers, a and b, with no charge in the layers or at their interfaces. Their absolute permittivities are ea and eb. The numbers u and q are the logarithms ln(outer radius/inner radius) of layers a and b, and Sy = u/ea + q/eb is their permittivity-weighted sum. By Gauss's law, at a potential drop V > 0 across the stack, the field at radius x inside layer a is V/(ea·x·Sy). The theorems take this formula as given and differentiate the logarithm of the field per unit drop, 1/(ea·x·Sy), at fixed geometry, with Sy varying with the permittivity. Layers a and b take the shares u/(ea·Sy) and q/(eb·Sy) of the drop V. The quantities x, ea, eb, u and q are positive.
-/

open Real

namespace SensitivityOfTheFieldInA

/-- At fixed stack drop, the logarithmic derivative of the field in layer a with respect to the other layer's permittivity, eb·∂(ln E)/∂eb, equals layer b's share of the drop, q/(eb·Sy). -/
theorem log_sensitivity_to_other_permittivity_eq_share (x ea eb u q Sy : ℝ) (hx : 0 < x) (hea : 0 < ea) (heb : 0 < eb) (hu : 0 < u) (hq : 0 < q)
    (eSy : Sy = u / ea + q / eb) :
    eb * deriv (fun eb ↦ log (1 / (ea * x * (u / ea + q / eb)))) eb = q / (eb * Sy) := by
  subst eSy
  have hder : HasDerivAt (fun eb ↦ log (1 / (ea * x * (u / ea + q / eb)))) _ eb :=
    ((hasDerivAt_const _ 1).fun_div ((((hasDerivAt_const _ q).fun_div (hasDerivAt_id' _) (by positivity)).const_add (u / ea)).const_mul (ea * x)) (by positivity)).log (by positivity)
  rw [hder.deriv]
  field_simp
  ring

/-- At fixed stack drop, the logarithmic derivative of the field in layer a with respect to its own permittivity, ea·∂(ln E)/∂ea, equals that layer's share of the drop minus one, u/(ea·Sy) − 1. -/
theorem log_sensitivity_to_own_permittivity_eq_share_sub_one (x ea eb u q Sy : ℝ) (hx : 0 < x) (hea : 0 < ea) (heb : 0 < eb) (hu : 0 < u) (hq : 0 < q)
    (eSy : Sy = u / ea + q / eb) :
    ea * deriv (fun ea ↦ log (1 / (ea * x * (u / ea + q / eb)))) ea = u / (ea * Sy) - 1 := by
  subst eSy
  have hder : HasDerivAt (fun ea ↦ log (1 / (ea * x * (u / ea + q / eb)))) _ ea :=
    ((hasDerivAt_const _ 1).fun_div (((hasDerivAt_id' _).mul_const x).fun_mul (((hasDerivAt_const _ u).fun_div (hasDerivAt_id' _) (by positivity)).add_const (q / eb))) (by positivity)).log (by positivity)
  rw [hder.deriv]
  field_simp
  ring

end SensitivityOfTheFieldInA
